import Mathlib

/-!
# Steady Cu flux through Cu6Sn5: threshold for Cu3Sn growth and parabolic thickening

In a planar couple Cu | Cu3Sn | Cu6Sn5 | Sn, only Cu moves, and its flux through each layer is assumed steady. Composition is counted in Cu atoms per Sn atom, and fluxes are scaled to velocities. The composition ranges of Cu3Sn and Cu6Sn5 have widths n1 and n2, and their interface reaction coefficients are k1 and k2. dd is the constant Cu diffusion coefficient in Cu6Sn5.

Cu6Sn5 of thickness x carries the flux n2/(1/k2 + x/dd). A vanishingly thin Cu3Sn layer carries n1·k1 and grows when this exceeds the Cu6Sn5 flux. xc is the threshold Cu6Sn5 thickness.

For diffusion-controlled Cu6Sn5 (k2 → ∞) before Cu3Sn appears, the Cu balance is q·dx/dt = w·dd/x. Here the time t is written tt, w is the Cu6Sn5 composition width (the same as n2), and q is the Cu:Sn atomic ratio at its Sn-rich limit.
-/

open Real

namespace SteadyCuFluxThroughCuSn

/-- At xc = dd·(n2/(n1·k1) − 1/k2), the steady Cu flux through Cu6Sn5, n2/(1/k2 + xc/dd), equals the flux n1·k1 through a vanishingly thin Cu3Sn layer. -/
theorem steady_fluxes_equal_at_threshold_thickness (dd n1 n2 k1 k2 xc : ℝ) (hdd : 0 < dd) (hn1 : 0 < n1) (hn2 : 0 < n2) (hk1 : 0 < k1)
    (hk2 : 0 < k2) (hne : 1 / k2 + xc / dd ≠ 0) (exc : xc = dd * (n2 / (n1 * k1) - 1 / k2)) :
    n2 / (1 / k2 + xc / dd) = n1 * k1 := by
  subst exc
  field_simp
  ring

/-- At every positive time tt, the Cu6Sn5 thickness x = √(2·w·dd·tt/q) satisfies the steady Cu balance: q times its growth rate equals the diffusion flux w·dd/x. -/
theorem parabolic_thickness_satisfies_steady_cu_balance (tt dd w q : ℝ) (htt : 0 < tt) (hdd : 0 < dd) (hw : 0 < w) (hq : 0 < q) :
    q * deriv (fun tt ↦ √(2 * w * dd * tt / q)) tt = w * dd / √(2 * w * dd * tt / q) := by
  have hder : HasDerivAt (fun tt ↦ √(2 * w * dd * tt / q)) _ tt :=
    (((hasDerivAt_id' _).const_mul (2 * w * dd)).div_const q).sqrt (by positivity)
  rw [hder.deriv]
  field_simp

end SteadyCuFluxThroughCuSn
